import Mathlib

/-!
# Coverage from the out-of-phase specular spike of a two-level surface

A beam scatters elastically and kinematically from a crystal surface with two exposed levels: a fraction c of the cells, the coverage, carries one further layer of height d. All columns of the crystal are illuminated equally and share one scattering factor. The central spike of the specular beam, normalized to 1 for a flat surface, has intensity 1 − 4c(1 − c)·sin²(q_z·d/2), where q_z is the component of the scattering vector along the surface normal. At the out-of-phase condition, where q_z·d is an odd multiple of π, this becomes 1 − 4c(1 − c). The theorems take this expression as given. In them, y is the normalized spike intensity at the out-of-phase condition, assumed positive, and (1 − √y)/2 and (1 + √y)/2 are the values substituted for the coverage c.
-/

open Real

namespace CoverageFromTheOutOfPhase

/-- For y > 0, the value c = (1 − √y)/2 solves the equation 1 − 4c(1 − c) = y for the out-of-phase spike intensity. -/
theorem lower_coverage_root_gives_out_of_phase_spike (y : ℝ) (hy : 0 < y) :
    1 - 4 * ((1 - √y) / 2) * (1 - (1 - √y) / 2) = y := by
  grind

/-- For y > 0, the value c = (1 + √y)/2 solves the equation 1 − 4c(1 − c) = y for the out-of-phase spike intensity. -/
theorem upper_coverage_root_gives_out_of_phase_spike (y : ℝ) (hy : 0 < y) :
    1 - 4 * ((1 + √y) / 2) * (1 - (1 + √y) / 2) = y := by
  grind

end CoverageFromTheOutOfPhase
